import Mathlib

/-!
# First-order Fermi–Dirac correction in an undoped cylindrical transistor channel

A long, undoped cylindrical silicon channel of radius R is surrounded by a gate. Only electrons carry charge; they occupy a parabolic band with effective density of states Nc, and their quasi-Fermi potential is constant over a cross-section. Fermi–Dirac statistics replaces Boltzmann statistics at a fixed number of electrons per unit length, (8πεkT/q²)(1 − b)/b with 0 < b < 1, where ε is the permittivity of silicon and q the elementary charge. To first order in 1/Nc, the potential in units of kT/q changes by w₁(s), with s = (1 − b)r²/R² at radius r. The Boltzmann density on the axis, divided by Nc, is ζ. In w₁/ζ, the solution (1 + s)/(1 − s) of the homogeneous equation has the coefficient cc/√2. The symbol theta is w₁ at the surface divided by the Boltzmann surface density in units of Nc.
-/

open Real

namespace FirstOrderFermiDiracCorrectionIn

/-- At the surface, s = 1 − b, the profile of the first-order potential correction gives w₁/ζ = theta/b², with theta = (3 + b + b² + b³)/(12√2). -/
theorem surface_potential_correction_from_profile (b theta : ℝ) (hb : 0 < b) (hne : 1 - (1 - b) ≠ 0) (hne1 : 4 * (1 - (1 - b)) ^ 2 ≠ 0)
    (etheta : theta = (3 + b + b ^ 2 + b ^ 3) / (12 * √2)) :
    ((1 / (4 * b) + (2 - b) / 12 - log b / 6) * ((1 + (1 - b)) / (1 - (1 - b))) - (1 / (4 * (1 - (1 - b)) ^ 2) - (1 + (1 - b)) / (1 - (1 - b)) * log (1 - (1 - b)) / 6 - 5 / 12)) / √2 = theta / b ^ 2 := by
  subst etheta
  field_simp
  ring

/-- On the axis, s = 0, the first-order relative change of the electron density at fixed charge, w₁ − ζ/(2√2), equals (cc − 1/3)/√2 when divided by ζ. -/
theorem axis_density_change_at_fixed_charge (b cc : ℝ) (hb : 0 < b) (hne : 4 * (1 - 0) ^ 2 ≠ 0)
    (ecc : cc = 1 / (4 * b) + (2 - b) / 12 - log b / 6) :
    ((1 / (4 * b) + (2 - b) / 12 - log b / 6) * ((1 + 0) / (1 - 0)) - (1 / (4 * (1 - 0) ^ 2) - (1 + 0) / (1 - 0) * log (1 - 0) / 6 - 5 / 12)) / √2 - 1 / (2 * √2) = (cc - 1 / 3) / √2 := by
  subst ecc
  simp
  ring

end FirstOrderFermiDiracCorrectionIn
